import Mathlib

/-!
# Magnetoresistance of a tunnel barrier between two ferromagnets

Two equal ferromagnets are separated by a single tunnel barrier, and their magnetisations are parallel or antiparallel. Tunnelling conserves spin, with the same squared matrix element for both spins and both alignments. The densities of states are constant over the energies that carry current. In each ferromagnet, gp is the density of states of the majority electrons, gm that of the minority electrons, g0 their sum, and p the polarisation (gp − gm)/g0. Each spin conducts in proportion to the product of its densities of states on the two sides. With a common factor, the conductance is therefore gp² + gm² in the parallel state and 2·gp·gm in the antiparallel state. The magnetoresistance is the antiparallel minus the parallel resistance, divided by one of the two.
-/

open Real

namespace MagnetoresistanceOfATunnelBarrierBetween

/-- Half of the single-barrier magnetoresistance, taken relative to the parallel resistance, equals p²/(1 − p²). -/
theorem half_single_barrier_magnetoresistance_relative_to_parallel (p g0 gm gp : ℝ) (hp : 0 < p) (hg0 : 0 < g0) (hne : 2 * gp * gm ≠ 0)
    (hne1 : 1 - p ^ 2 ≠ 0) (egm : gm = g0 * (1 - p) / 2) (egp : gp = g0 * (1 + p) / 2) :
    ((gp ^ 2 + gm ^ 2) / (2 * gp * gm) - 1) / 2 = p ^ 2 / (1 - p ^ 2) := by
  subst egp egm
  grind

/-- The single-barrier magnetoresistance, taken relative to the antiparallel resistance, equals 2p²/(1 + p²). -/
theorem single_barrier_magnetoresistance_relative_to_antiparallel (p g0 gm gp : ℝ) (hp : 0 < p) (hg0 : 0 < g0) (hne : gp ^ 2 + gm ^ 2 ≠ 0)
    (egm : gm = g0 * (1 - p) / 2) (egp : gp = g0 * (1 + p) / 2) :
    1 - 2 * gp * gm / (gp ^ 2 + gm ^ 2) = 2 * p ^ 2 / (1 + p ^ 2) := by
  subst egp egm
  field_simp
  ring

end MagnetoresistanceOfATunnelBarrierBetween
